import Mathlib

/-!
# Speed of linear vacuum pump stages in series

An ideal gas flows steadily at one temperature through pump stages, each carrying the throughput Q = S(p_in − p_out/K), with pressure-independent speed S and zero-flow compression K. Two stages in series have reciprocal inlet speed 1/S₁ + 1/(K₁S₂). For K > 1, a stage's equal-pressure speed is Ŝ = S(1 − 1/K).

In the theorems, S1 and S2 are the equal-pressure speeds Ŝ₁ and Ŝ₂, and K1 and K2 the compressions. For a single stage, sa is Ŝ, z is ln K, and sp is the speed of the train backing it.

In a Holweck stage, gas is assumed to drift and diffuse along grooves of length Lx. Here x is the distance from the inlet, pin the inlet pressure, Qs the throughput, sa the drift velocity times the groove cross-section, and sa·Lx/z the cross-section times the diffusion coefficient.
-/

open Real

namespace SpeedOfLinearVacuumPumpStages

/-- The reciprocal inlet speed of two stages with stage 1 first, minus that with stage 2 first, equals (1 − 1/K1)(1 − 1/K2)(1/S1 − 1/S2), where S1 and S2 are the equal-pressure speeds. -/
theorem reciprocal_speed_difference_on_exchanging_stages (S1 S2 K1 K2 : ℝ) (hS1 : 0 < S1) (hS2 : 0 < S2) (hK1 : 0 < K1) (hK2 : 0 < K2) :
    (1 - 1 / K1) / S1 + (1 - 1 / K2) / (K1 * S2) - ((1 - 1 / K2) / S2 + (1 - 1 / K1) / (K2 * S1)) = (1 - 1 / K1) * (1 - 1 / K2) * (1 / S1 - 1 / S2) := by
  ring

/-- For the groove pressure profile p(x) = Qs/sa + (pin − Qs/sa)·exp(z·x/Lx), the drift term sa·p and the diffusion term −(sa·Lx/z)·dp/dx add up to the throughput Qs at every x > 0. -/
theorem holweck_pressure_profile_carries_constant_throughput (Qs pin x z Lx sa : ℝ) (hQs : 0 < Qs) (hpin : 0 < pin) (hx : 0 < x) (hz : 0 < z)
    (hLx : 0 < Lx) (hsa : 0 < sa) :
    sa * (Qs / sa + (pin - Qs / sa) * exp (z * x / Lx)) - sa * Lx / z * deriv (fun x ↦ Qs / sa + (pin - Qs / sa) * exp (z * x / Lx)) x = Qs := by
  have hder : HasDerivAt (fun x ↦ Qs / sa + (pin - Qs / sa) * exp (z * x / Lx)) _ x :=
    ((((hasDerivAt_id' _).const_mul z).div_const Lx).exp.const_mul (pin - Qs / sa)).const_add (Qs / sa)
  rw [hder.deriv]
  field_simp
  ring

/-- The reciprocal inlet speed (1 − exp(−z))/sa + exp(−z)/sp of a stage and its backing train has the derivative exp(−z)·(1/sa − 1/sp) with respect to the stage's logarithmic compression z, at fixed sa and sp. -/
theorem deriv_reciprocal_inlet_speed_wrt_log_compression (z sa sp : ℝ) (hz : 0 < z) (hsa : 0 < sa) (hsp : 0 < sp) :
    deriv (fun z ↦ (1 - exp (-z)) / sa + exp (-z) / sp) z = exp (-z) * (1 / sa - 1 / sp) := by
  have hder : HasDerivAt (fun z ↦ (1 - exp (-z)) / sa + exp (-z) / sp) _ z :=
    (((hasDerivAt_id' _).fun_neg.exp.const_sub 1).div_const sa).fun_add ((hasDerivAt_id' _).fun_neg.exp.div_const sp)
  rw [hder.deriv]
  ring

end SpeedOfLinearVacuumPumpStages
